import Mathlib

/-!
# Lattice error and local-energy variance of a parabolic pseudo-atom with a Gaussian trial function

In lattice-regularised diffusion Monte Carlo (atomic units), one electron moves in the three-dimensional model pseudopotential −U + ω²r²/2, with ground-state energy E₀. The trial function is ψ ∝ exp(−βr²/2), with β = ω(1+δ). On a cubic lattice of spacing a, the Laplacian becomes a finite difference, and the potential is modified so that the lattice and continuum Hamiltonians act identically on ψ. The lowest lattice energy is E₀ + ca² + O(a⁴).

Three results of perturbation theory and Gaussian integration are taken as given. The slope is c = −(1/8)[3ω²/4 − 3β⁴/(4ω²) + 3β³/ω − 3β²]. The variational energy of ψ exceeds E₀ by D = 3ωδ²/(4(1+δ)). The local energy has variance σ² = 3(ω²−β²)²/(8β²).

In the theorems, w is the frequency ω, b is the trial parameter β, and u is the mismatch δ = β/ω − 1.
-/

open Real

namespace LatticeErrorAndLocalEnergyVariance

/-- For ω > 0 and β > 0, the slope c = −(1/8)[3ω²/4 − 3β⁴/(4ω²) + 3β³/ω − 3β²] equals −(3/32)ω²δ²(2−δ²), where δ = β/ω − 1. -/
theorem lattice_slope_in_terms_of_mismatch (w b : ℝ) (hw : 0 < w) (hb : 0 < b) :
    (-(1 / 8)) * (3 * w ^ 2 / 4 - 3 * b ^ 4 / (4 * w ^ 2) + 3 * b ^ 3 / w - 3 * b ^ 2) = (-(3 / 32)) * w ^ 2 * (b / w - 1) ^ 2 * (2 - (b / w - 1) ^ 2) := by
  field_simp
  ring

/-- For ω > 0 and δ > 0, the local-energy variance σ² = 3(ω²−β²)²/(8β²) with β = ω(1+δ) equals (2/3)D²(1+2/δ)², where D = 3ωδ²/(4(1+δ)) is the variational energy excess. -/
theorem local_energy_variance_in_terms_of_variational_excess (w u : ℝ) (hw : 0 < w) (hu : 0 < u) :
    3 * (w ^ 2 - w ^ 2 * (1 + u) ^ 2) ^ 2 / (8 * w ^ 2 * (1 + u) ^ 2) = 2 / 3 * (3 * w * u ^ 2 / (4 * (1 + u))) ^ 2 * (1 + 2 / u) ^ 2 := by
  field_simp
  ring

/-- For ω > 0 and δ > 0, the ratio −c/D², with c = −(3/32)ω²δ²(2−δ²) and D = 3ωδ²/(4(1+δ)), equals (2−δ²)(1+δ)²/(6δ²), which does not contain the frequency ω. -/
theorem frequency_cancels_from_slope_over_squared_excess (w u : ℝ) (hw : 0 < w) (hu : 0 < u) :
    3 / 32 * w ^ 2 * u ^ 2 * (2 - u ^ 2) / (3 * w * u ^ 2 / (4 * (1 + u))) ^ 2 = (2 - u ^ 2) * (1 + u) ^ 2 / (6 * u ^ 2) := by
  field_simp
  ring

/-- For δ > 0, the derivative of ln((1+δ)/δ²) with respect to δ is −(2+δ)/(δ(1+δ)). Here (1+δ)/δ² is the factor through which the frequency ω = 4D(1+δ)/(3δ²) depends on the mismatch at fixed D. -/
theorem log_derivative_of_mismatch_factor_in_frequency (u : ℝ) (hu : 0 < u) :
    deriv (fun u ↦ log ((1 + u) / u ^ 2)) u = (-(2 + u)) / (u * (1 + u)) := by
  have hder : HasDerivAt (fun u ↦ log ((1 + u) / u ^ 2)) _ u :=
    (((hasDerivAt_id' _).const_add 1).fun_div ((hasDerivAt_id' _).fun_pow 2) (by positivity)).log (by positivity)
  rw [hder.deriv]
  field_simp
  ring

end LatticeErrorAndLocalEnergyVariance
